import Mathlib

/-!
# Vibrational modes and channels at a flat interface

Lattice vibrations of an isotropic Debye solid strike a flat interface. One branch is considered, below its cutoff: v > 0 is its speed of sound and w > 0 the angular frequency, so the wavevector has magnitude w/v.

Modes have the density 1/(2π)³ in wavevector space, per volume of the solid. All directions of travel are equally populated. The mean speed of approach to the interface is then v/4, where the average runs over all modes and receding ones count as zero.

The channels at w are the incoming waves of angular frequency w, told apart by their wavevector components parallel to the interface. These components fill a disc of radius w/v with the density 1/(2π)² per interface area.
-/

open Real

namespace VibrationalModesAndChannelsAtA

/-- The number of modes per volume with angular frequency up to w, (4π/3)(w/v)³/(2π)³, has the derivative w²/(2π²v³) with respect to w. This derivative is the density of modes per volume and angular frequency. -/
theorem deriv_mode_count_eq_mode_density (v w : ℝ) (hv : 0 < v) (hw : 0 < w) :
    deriv (fun w ↦ 4 * π / 3 * (w / v) ^ 3 / (2 * π) ^ 3) w = w ^ 2 / (2 * π ^ 2 * v ^ 3) := by
  have hder : HasDerivAt (fun w ↦ 4 * π / 3 * (w / v) ^ 3 / (2 * π) ^ 3) _ w :=
    ((((hasDerivAt_id' _).div_const v).fun_pow 3).const_mul (4 * π / 3)).div_const ((2 * π) ^ 3)
  rw [hder.deriv]
  grind

/-- The mean approach speed v/4 times the density of modes w²/(2π²v³) equals the number of channels per interface area, π(w/v)²/(2π)², divided by 2π. -/
theorem arrival_rate_eq_channels_div_two_pi (v w : ℝ) (hv : 0 < v) (hw : 0 < w) :
    v / 4 * w ^ 2 / (2 * π ^ 2 * v ^ 3) = π * (w / v) ^ 2 / (2 * π) ^ 2 / (2 * π) := by
  field_simp
  ring

end VibrationalModesAndChannelsAtA
